import Mathlib

/-!
# Temperature rise and heat current at the end of a current-heated metal line

A metal line of length L carries a steady current through a dielectric and ends on a via at each side. Both vias and the far surroundings are held at the same fixed temperature, and the temperature rise is counted from there. The temperature is uniform over each cross-section, and the metal's thermal conductivity k and resistivity are constant. The Joule heating power per length of line is q. The power lost to the dielectric per length of line is g times the local temperature rise. The healing length is hl = √(kA/g), where A is the cross-sectional area, so g·hl² = kA. The position x along the line is measured from its centre. The temperature rise considered is θ(x) = (q/g)·(1 − cosh(x/hl)/cosh(L/(2·hl))).
-/

open Real

namespace TemperatureRiseAndHeatCurrentAt

/-- The temperature rise θ is zero at the via at x = L/2. -/
theorem temperature_rise_at_via_eq_zero (L hl q g : ℝ) (hL : 0 < L) (hhl : 0 < hl) (hq : 0 < q) (hg : 0 < g) :
    q / g * (1 - cosh (L / 2 / hl) / cosh (L / (2 * hl))) = 0 := by
  field_simp
  ring

/-- For the temperature rise θ, the heat current into the via at x = L/2, which is −g·hl² times the derivative of θ with respect to x there, equals q·hl·tanh(L/(2·hl)). -/
theorem heat_current_into_via_eq (L hl q g : ℝ) (hL : 0 < L) (hhl : 0 < hl) (hq : 0 < q) (hg : 0 < g) :
    (-g) * hl ^ 2 * deriv (fun x ↦ q / g * (1 - cosh (x / hl) / cosh (L / (2 * hl)))) (L / 2) = q * hl * tanh (L / (2 * hl)) := by
  have hder : HasDerivAt (fun x ↦ q / g * (1 - cosh (x / hl) / cosh (L / (2 * hl)))) _ (L / 2) :=
    ((((hasDerivAt_id' _).div_const hl).cosh.div_const (cosh (L / (2 * hl)))).const_sub 1).const_mul (q / g)
  rw [hder.deriv]
  rw [Real.tanh_eq_sinh_div_cosh]
  field_simp

end TemperatureRiseAndHeatCurrentAt
